import Mathlib

/-!
# Edge conditions in dual-tone resist development under overdose

A sinusoidal image of period p exposes a resist. In units of the nominal mean dose, the delivered dose is (1 + sq)(1 + sC·cos θ), where θ = 2πx/p is the phase at position x, sC is the image contrast and sq is the fractional dose error. Both theorems assume sC > 0 and sq > 0 (overdose).

A positive-tone developer removes resist where the dose exceeds T₊ = 1 + sC/√2, and a negative-tone developer removes it where the dose is below T₋ = 1 − sC/√2. These sharp thresholds give lines and spaces of width p/4 at nominal dose and stay fixed when the dose changes. The symbol uS is cos θ at the line edge beside the bright space (around an image maximum), and vS is cos θ at the line edge beside the dark space (around an image minimum).
-/

open Real

namespace EdgeConditionsInDualToneResist

/-- If the cosine of the phase at the bright-space edge is uS = (1/√2 − sq/sC)/(1 + sq), the delivered dose there equals the positive-tone threshold 1 + sC/√2. -/
theorem bright_edge_dose_eq_positive_tone_threshold (sC sq uS : ℝ) (hsC : 0 < sC) (hsq : 0 < sq) (euS : uS = (1 / √2 - sq / sC) / (1 + sq)) :
    (1 + sq) * (1 + sC * uS) = 1 + sC / √2 := by
  subst euS
  field_simp
  ring

/-- If the cosine of the phase at the dark-space edge is vS = −(1/√2 + sq/sC)/(1 + sq), the delivered dose there equals the negative-tone threshold 1 − sC/√2. -/
theorem dark_edge_dose_eq_negative_tone_threshold (sC sq vS : ℝ) (hsC : 0 < sC) (hsq : 0 < sq)
    (evS : vS = (-(1 / √2 + sq / sC)) / (1 + sq)) :
    (1 + sq) * (1 + sC * vS) = 1 - sC / √2 := by
  subst evS
  field_simp
  ring

end EdgeConditionsInDualToneResist
